import Mathlib

/-!
# The anisotropic London formula for two crossed linear units

Two neutral, non-overlapping linear units A and B, such as Cl–M–NH₃ (M = Cu, Ag), interact by dipole–dipole coupling at distance R. Atomic units are used. Each unit is assigned one excitation energy, IA or IB. The static polarisabilities of A along and across its axis are apA and atA. These four quantities are positive.

In an oscillator model, A has frequency IA, mass-weighted axial coordinate x1 and induced axial dipole IA·√apA·x1. In a uniform static axial field Fs, its axial potential, without the constant permanent-dipole term, is IA²·x1²/2 − Fs·IA·√apA·x1.

The London dispersion energy is −C₆/R⁶, where C₆ carries the prefactor G = IA·IB/(4(IA + IB)). For identical crossed units (axes perpendicular to each other and to the line joining them), IB = IA and C₆ = G·(2·apA·atA + 4·atA²). These expressions are taken as given; log is the natural logarithm.
-/

open Real

namespace TheAnisotropicLondonFormulaForTwo

/-- In the field Fs, the derivative of the oscillator's axial potential with respect to x1 vanishes at x1 = Fs·√apA/IA. -/
theorem axial_potential_stationary_at_displaced_position (IA apA Fs : ℝ) (hIA : 0 < IA) (hapA : 0 < apA) :
    deriv (fun x1 ↦ IA ^ 2 * x1 ^ 2 / 2 - Fs * IA * √apA * x1) (Fs * √apA / IA) + 1 = 1 := by
  have hder : HasDerivAt (fun x1 ↦ IA ^ 2 * x1 ^ 2 / 2 - Fs * IA * √apA * x1) _ (Fs * √apA / IA) :=
    ((((hasDerivAt_id' _).fun_pow 2).const_mul (IA ^ 2)).div_const 2).fun_sub ((hasDerivAt_id' _).const_mul (Fs * IA * √apA))
  rw [hder.deriv]
  grind

/-- At x1 = Fs·√apA/IA the axial potential equals −apA·Fs²/2, the energy of a polarisability apA in the field Fs. -/
theorem axial_potential_at_displaced_position_eq_polarisation_energy (IA apA Fs : ℝ) (hIA : 0 < IA) (hapA : 0 < apA) :
    IA ^ 2 * (Fs * √apA / IA) ^ 2 / 2 - Fs * IA * √apA * (Fs * √apA / IA) = (-apA) * Fs ^ 2 / 2 := by
  field_simp
  rw [Real.sq_sqrt (by positivity)]
  ring

/-- For identical crossed units, C₆ = G·(2·apA·atA + 4·atA²) equals (3/4)·IA·atA times the mean polarisability (apA + 2·atA)/3. -/
theorem c6_identical_crossed_units_via_mean_polarisability (IA apA atA : ℝ) (hIA : 0 < IA) (hapA : 0 < apA) (hatA : 0 < atA) :
    IA * IA / (4 * (IA + IA)) * (2 * apA * atA + 4 * atA ^ 2) = 3 / 4 * IA * atA * (apA + 2 * atA) / 3 := by
  field_simp
  ring

/-- For identical crossed units, with C₆ = IA·atA·(apA + 2·atA)/4, the logarithmic sensitivity apA·∂(ln C₆)/∂apA at fixed IA and atA equals apA/(apA + 2·atA). -/
theorem c6_log_sensitivity_to_axial_polarisability (IA apA atA : ℝ) (hIA : 0 < IA) (hapA : 0 < apA) (hatA : 0 < atA) :
    apA * deriv (fun apA ↦ log (IA * atA * (apA + 2 * atA) / 4)) apA = apA / (apA + 2 * atA) := by
  have hder : HasDerivAt (fun apA ↦ log (IA * atA * (apA + 2 * atA) / 4)) _ apA :=
    ((((hasDerivAt_id' _).add_const (2 * atA)).const_mul (IA * atA)).div_const 4).log (by positivity)
  rw [hder.deriv]
  field_simp

/-- For identical crossed units, with C₆ = IA·atA·(apA + 2·atA)/4, the logarithmic sensitivity atA·∂(ln C₆)/∂atA at fixed IA and apA equals 2 − apA/(apA + 2·atA). -/
theorem c6_log_sensitivity_to_transverse_polarisability (IA apA atA : ℝ) (hIA : 0 < IA) (hapA : 0 < apA) (hatA : 0 < atA) :
    atA * deriv (fun atA ↦ log (IA * atA * (apA + 2 * atA) / 4)) atA = 2 - apA / (apA + 2 * atA) := by
  have hder : HasDerivAt (fun atA ↦ log (IA * atA * (apA + 2 * atA) / 4)) _ atA :=
    ((((hasDerivAt_id' _).const_mul IA).fun_mul (((hasDerivAt_id' _).const_mul 2).const_add apA)).div_const 4).log (by positivity)
  rw [hder.deriv]
  field_simp
  ring

/-- The derivative of the prefactor G = IA·IB/(4(IA + IB)) with respect to IA, at fixed IB, is IB²/(4(IA + IB)²). -/
theorem london_prefactor_derivative_in_excitation_energy (IA IB : ℝ) (hIA : 0 < IA) (hIB : 0 < IB) :
    deriv (fun IA ↦ IA * IB / (4 * (IA + IB))) IA = IB ^ 2 / (4 * (IA + IB) ^ 2) := by
  have hder : HasDerivAt (fun IA ↦ IA * IB / (4 * (IA + IB))) _ IA :=
    ((hasDerivAt_id' _).mul_const IB).fun_div (((hasDerivAt_id' _).add_const IB).const_mul 4) (by positivity)
  rw [hder.deriv]
  field_simp
  ring

end TheAnisotropicLondonFormulaForTwo
